import Mathlib

/-!
# Two plates held apart by a trapped particle

A rigid particle of height Hs sits between two thin, linearly elastic plates that adhere to each other, and holds open a circular void of radius b. The plates have the bending rigidities Da and Db, and Dss = Da·Db/(Da + Db). Their deflections on the axis, each measured from the bonded plane towards its own side, are da = Db·Hs/(Da + Db) and db = Da·Hs/(Da + Db). Deflections are small, only bending stores energy, and both plates are flat outside the void, with zero slope at its edge. The premises for the energy balance are the curvatures at the edge, 4·da/b² and 4·db/b², and the elastic energy of both plates, 8π·Dss·Hs²/b².
-/

open Real

namespace TwoPlatesHeldApartByA

/-- The sum of rigidity times squared axial deflection over the two plates equals the combined rigidity Dss times the squared particle height. -/
theorem sum_rigidity_mul_sq_deflection_eq_series_rigidity (Da Db Hs Dss da db : ℝ) (hDa : 0 < Da) (hDb : 0 < Db) (hHs : 0 < Hs)
    (eDss : Dss = Da * Db / (Da + Db)) (eda : da = Db * Hs / (Da + Db))
    (edb : db = Da * Hs / (Da + Db)) :
    Da * da ^ 2 + Db * db ^ 2 = Dss * Hs ^ 2 := by
  subst edb eda eDss
  field_simp
  ring

/-- The bending energy per unit area at the edge of the void, summed over both plates, equals the elastic energy released per unit of newly opened area as the void radius grows at fixed particle height. -/
theorem edge_bending_energy_density_eq_energy_release_rate (b Da Db Hs da db : ℝ) (hb : 0 < b) (hDa : 0 < Da) (hDb : 0 < Db) (hHs : 0 < Hs)
    (eda : da = Db * Hs / (Da + Db)) (edb : db = Da * Hs / (Da + Db)) :
    (Da * (4 * da / b ^ 2) ^ 2 + Db * (4 * db / b ^ 2) ^ 2) / 2 = (-deriv (fun b ↦ 8 * π * (Da * Db / (Da + Db)) * Hs ^ 2 / b ^ 2) b) / (2 * π * b) := by
  subst edb eda
  have hder : HasDerivAt (fun b ↦ 8 * π * (Da * Db / (Da + Db)) * Hs ^ 2 / b ^ 2) _ b :=
    (hasDerivAt_const _ (8 * π * (Da * Db / (Da + Db)) * Hs ^ 2)).fun_div ((hasDerivAt_id' _).fun_pow 2) (by positivity)
  rw [hder.deriv]
  field_simp
  ring

end TwoPlatesHeldApartByA
